import Mathlib

/-!
# Crystal–melt interfacial free energy by cleaving in a layer model

A crystal slab and its coexisting melt are cleaved and joined, forming two interfaces. Each layer's order parameter η lies in a quadratic well (crystal 1, liquid 0). Energies and works are per unit area. Neighbouring layers couple with energy cc·(Δη)²/2. A semi-infinite slab whose outermost layer is displaced by u from its well has minimum energy K·u²/2; v is the next layer's displacement.

The crystal's boundary layers have η=x, the liquid's η=y; Sx=x+y−1 and Dx=x−y. Each of these four layers feels a cleaving potential t·(η−1/2)²/2, with t=hh at full strength. Each of two crystal–liquid bonds costs g·Dx²/2; esd is the total energy.

The reversible works, whose closed forms are hypotheses, are w1 (cleaving the crystal, and equally the liquid), w3 (swapping periodic connections to join the slabs) and w4 (removing the potentials). Half the total work is the interfacial free energy.
-/

open Real

namespace CrystalMeltInterfacialFreeEnergyBy

/-- The energy cc·(u − v)²/2 + K·v²/2 of the outermost bond and the slab beneath it has zero derivative with respect to v at v = cc·u/(cc + K). -/
theorem slab_energy_stationary_in_next_layer (K cc u : ℝ) (hK : 0 < K) (hcc : 0 < cc) (hu : 0 < u) :
    deriv (fun v ↦ cc * (u - v) ^ 2 / 2 + K * v ^ 2 / 2) (cc * u / (cc + K)) + 1 = 1 := by
  have hder : HasDerivAt (fun v ↦ cc * (u - v) ^ 2 / 2 + K * v ^ 2 / 2) _ (cc * u / (cc + K)) :=
    (((((hasDerivAt_id' _).const_sub u).fun_pow 2).const_mul cc).div_const 2).fun_add ((((hasDerivAt_id' _).fun_pow 2).const_mul K).div_const 2)
  rw [hder.deriv]
  field_simp
  ring

/-- At v = cc·u/(cc + K), the energy of the outermost bond and the slab beneath it equals [cc·K/(cc + K)]·u²/2. -/
theorem slab_energy_at_stationary_point (K cc u : ℝ) (hK : 0 < K) (hcc : 0 < cc) (hu : 0 < u) :
    cc * (u - cc * u / (cc + K)) ^ 2 / 2 + K * (cc * u / (cc + K)) ^ 2 / 2 = cc * K / (cc + K) * u ^ 2 / 2 := by
  field_simp
  ring

/-- With x = (1 + Sx + Dx)/2 and y = (1 + Sx − Dx)/2, the energy of the slabs, the cleaving potentials and the crystal–liquid bonds equals (K + t)·Sx²/2 + K·(Dx − 1)²/2 + t·Dx²/2 + g·Dx². -/
theorem energy_separates_in_sum_and_difference (K t g Sx Dx esd : ℝ) (hK : 0 < K) (ht : 0 < t) (hg : 0 < g)
    (eesd : esd = (K + t) * Sx ^ 2 / 2 + K * (Dx - 1) ^ 2 / 2 + t * Dx ^ 2 / 2 + g * Dx ^ 2) :
    K * ((1 + Sx + Dx) / 2 - 1) ^ 2 + K * ((1 + Sx - Dx) / 2) ^ 2 + t * ((1 + Sx + Dx) / 2 - 1 / 2) ^ 2 + t * ((1 + Sx - Dx) / 2 - 1 / 2) ^ 2 + g * ((1 + Sx + Dx) / 2 - (1 + Sx - Dx) / 2) ^ 2 = esd := by
  subst eesd
  ring

/-- The work 2·w1 of cleaving both the crystal and the liquid equals (K²/2)·[1/K − 1/(K + hh)]. -/
theorem cleaving_work_partial_fractions (K hh w1 : ℝ) (hK : 0 < K) (hhh : 0 < hh) (ew1 : w1 = K * hh / (4 * (K + hh))) :
    2 * w1 = K ^ 2 / 2 * (1 / K - 1 / (K + hh)) := by
  subst ew1
  field_simp
  ring

/-- The work w3 of swapping the periodic connections equals (K²/2)·[1/(K + hh) − 1/(K + hh + 2·cc)]. -/
theorem swapping_work_partial_fractions (K hh cc w3 : ℝ) (hK : 0 < K) (hhh : 0 < hh) (hcc : 0 < cc)
    (ew3 : w3 = cc * K ^ 2 / ((K + hh) * (K + hh + 2 * cc))) :
    w3 = K ^ 2 / 2 * (1 / (K + hh) - 1 / (K + hh + 2 * cc)) := by
  subst ew3
  field_simp
  ring

/-- The work w4 of removing the cleaving potentials equals (K²/2)·[1/(K + hh + 2·cc) − 1/(K + 2·cc)]. -/
theorem removal_work_partial_fractions (K hh cc w4 : ℝ) (hK : 0 < K) (hhh : 0 < hh) (hcc : 0 < cc)
    (ew4 : w4 = (-hh) * K ^ 2 / (2 * (K + 2 * cc) * (K + hh + 2 * cc))) :
    w4 = K ^ 2 / 2 * (1 / (K + hh + 2 * cc) - 1 / (K + 2 * cc)) := by
  subst ew4
  field_simp
  ring

/-- Half the total work of the four steps, (2·w1 + w3 + w4)/2, equals K·cc/[2(K + 2·cc)], which does not depend on the cleaving strength hh. -/
theorem half_total_work_independent_of_cleaving_strength (K hh cc w1 w3 w4 : ℝ) (hK : 0 < K) (hhh : 0 < hh) (hcc : 0 < cc)
    (ew1 : w1 = K * hh / (4 * (K + hh)))
    (ew3 : w3 = cc * K ^ 2 / ((K + hh) * (K + hh + 2 * cc)))
    (ew4 : w4 = (-hh) * K ^ 2 / (2 * (K + 2 * cc) * (K + hh + 2 * cc))) :
    (2 * w1 + w3 + w4) / 2 = K * cc / (2 * (K + 2 * cc)) := by
  subst ew4 ew3 ew1
  field_simp
  ring

/-- The energy of the joined slabs without cleaving potentials (t = 0, g = cc), evaluated at Sx = 0 and Dx = K/(K + 2·cc), equals K·cc/(K + 2·cc). -/
theorem joined_state_energy (K cc : ℝ) (hK : 0 < K) (hcc : 0 < cc) :
    K * (K / (K + 2 * cc) - 1) ^ 2 / 2 + cc * (K / (K + 2 * cc)) ^ 2 = K * cc / (K + 2 * cc) := by
  field_simp
  ring

end CrystalMeltInterfacialFreeEnergyBy
